import Mathlib

/-!
# Defocus phases between neighbouring diffraction orders of a grating

A projection lens images a thin grating mask with monochromatic light of wavelength L into a space of refractive index 1. The grating has pitch q, measured on the image side. Z is the defocus, the distance from the focal plane, counted positive along the direction of propagation. A source point is labelled by its image-side direction sines; sx is the one along the direction in which the grating repeats. Diffraction order n then has the direction sine sx + n·L/q along this direction, and the other direction sine is the same for all orders. In the paraxial approximation, defocus gives a plane wave with transverse direction sine ρ the phase −π·Z·ρ²/L, apart from a part common to all orders. In a difference of two such phases, the direction sine shared by the orders cancels.
-/

open Real

namespace DefocusPhasesBetweenNeighbouringDiffractionOrders

/-- The paraxial defocus phase of order 1 minus that of order 0 is −π·L·Z/q² − 2π·sx·Z/q, the sum of a term independent of the source point and a term linear in sx. -/
theorem defocus_phase_order_one_minus_order_zero (q L Z sx : ℝ) (hq : 0 < q) (hL : 0 < L) (hZ : 0 < Z) :
    (-π) * Z / L * ((sx + L / q) ^ 2 - sx ^ 2) = (-π) * L * Z / q ^ 2 - 2 * π * sx * Z / q := by
  field_simp
  ring

/-- The paraxial defocus phase of order 0 minus that of order −1 is +π·L·Z/q² − 2π·sx·Z/q. -/
theorem defocus_phase_order_zero_minus_order_neg_one (q L Z sx : ℝ) (hq : 0 < q) (hL : 0 < L) (hZ : 0 < Z) :
    (-π) * Z / L * (sx ^ 2 - (sx - L / q) ^ 2) = π * L * Z / q ^ 2 - 2 * π * sx * Z / q := by
  field_simp
  ring

end DefocusPhasesBetweenNeighbouringDiffractionOrders
